import Mathlib

/-!
# Growth rate, wavelength and growth time of ripples in a dewetting metal film

A uniform metal film of thickness hs on a flat, rigid substrate evolves by surface diffusion with mobility Ms. It has isotropic surface energy gs, and its two interfaces attract with energy per area −As/(12π·hs²), where As is the Hamaker constant. The linearized model is taken as given: a ripple of small amplitude and slope with wavenumber k grows at the rate σ(k) = Ms·k²·(Bs − gs·k²), where Bs = As/(2π·hs⁴) is the drive. The fastest ripple has wavenumber kₘ = √(Bs/(2·gs)), wavelength λₘ = 2π/kₘ = 4·(√π)³·hs²·√(gs/As), and grows by a factor e in the growth time τ = 1/σ(kₘ) = 16π²·gs·hs⁸/(Ms·As²). A process change multiplies the baseline drive by bs, the surface energy by rs and the mobility by ms. All parameters are positive.
-/

open Real

namespace GrowthRateWavelengthAndGrowthTime

/-- The derivative of the growth rate σ with respect to the wavenumber k vanishes at kₘ = √(Bs/(2·gs)). -/
theorem growth_rate_stationary_at_km (gs Ms Bs : ℝ) (hgs : 0 < gs) (hMs : 0 < Ms) (hBs : 0 < Bs) :
    deriv (fun k ↦ Ms * k ^ 2 * (Bs - gs * k ^ 2)) (√(Bs / (2 * gs))) = 0 := by
  have hder : HasDerivAt (fun k ↦ Ms * k ^ 2 * (Bs - gs * k ^ 2)) _ (√(Bs / (2 * gs))) :=
    (((hasDerivAt_id' _).fun_pow 2).const_mul Ms).fun_mul ((((hasDerivAt_id' _).fun_pow 2).const_mul gs).const_sub Bs)
  rw [hder.deriv]
  grind

/-- The growth time 1/σ(kₘ) equals 4·gs/(Ms·Bs²), given that σ(kₘ) is nonzero. -/
theorem growth_time_at_km (gs Ms Bs : ℝ) (hgs : 0 < gs) (hMs : 0 < Ms) (hBs : 0 < Bs)
    (hne : Ms * (√(Bs / (2 * gs))) ^ 2 * (Bs - gs * (√(Bs / (2 * gs))) ^ 2) ≠ 0) :
    1 / (Ms * (√(Bs / (2 * gs))) ^ 2 * (Bs - gs * (√(Bs / (2 * gs))) ^ 2)) = 4 * gs / (Ms * Bs ^ 2) := by
  grind

/-- The growth rate is zero at the wavenumber √2·kₘ, that is, at the wavelength λₘ/√2. -/
theorem growth_rate_zero_at_sqrt_two_mul_km (gs Ms Bs : ℝ) (hgs : 0 < gs) (hMs : 0 < Ms) (hBs : 0 < Bs) :
    Ms * (√2 * √(Bs / (2 * gs))) ^ 2 * (Bs - gs * (√2 * √(Bs / (2 * gs))) ^ 2) = 0 := by
  grind

/-- At fixed surface energy and Hamaker constant, the logarithmic sensitivity of the wavelength λₘ to the film thickness is hs·∂(ln λₘ)/∂hs = 2. -/
theorem wavelength_log_sensitivity_to_thickness_eq_two (hs As gs : ℝ) (hhs : 0 < hs) (hAs : 0 < As) (hgs : 0 < gs) :
    hs * deriv (fun hs ↦ log (4 * (√π) ^ 3 * hs ^ 2 * √(gs / As))) hs = 2 := by
  have hder : HasDerivAt (fun hs ↦ log (4 * (√π) ^ 3 * hs ^ 2 * √(gs / As))) _ hs :=
    ((((hasDerivAt_id' _).fun_pow 2).const_mul (4 * (√π) ^ 3)).mul_const (√(gs / As))).log (by positivity)
  rw [hder.deriv]
  field_simp
  ring

/-- At fixed thickness, surface energy and mobility, the logarithmic sensitivity of the growth time τ to the Hamaker constant is As·∂(ln τ)/∂As = −2. -/
theorem growth_time_log_sensitivity_to_hamaker_eq_neg_two (hs As gs Ms : ℝ) (hhs : 0 < hs) (hAs : 0 < As) (hgs : 0 < gs) (hMs : 0 < Ms) :
    As * deriv (fun As ↦ log (16 * π ^ 2 * gs * hs ^ 8 / (Ms * As ^ 2))) As = -2 := by
  have hder : HasDerivAt (fun As ↦ log (16 * π ^ 2 * gs * hs ^ 8 / (Ms * As ^ 2))) _ As :=
    ((hasDerivAt_const _ (16 * π ^ 2 * gs * hs ^ 8)).fun_div (((hasDerivAt_id' _).fun_pow 2).const_mul Ms) (by positivity)).log (by positivity)
  rw [hder.deriv]
  field_simp
  ring

/-- At fixed thickness, Hamaker constant and mobility, the logarithmic sensitivity of the growth time τ to the surface energy is gs·∂(ln τ)/∂gs = 1. -/
theorem growth_time_log_sensitivity_to_surface_energy_eq_one (hs As gs Ms : ℝ) (hhs : 0 < hs) (hAs : 0 < As) (hgs : 0 < gs) (hMs : 0 < Ms) :
    gs * deriv (fun gs ↦ log (16 * π ^ 2 * gs * hs ^ 8 / (Ms * As ^ 2))) gs = 1 := by
  have hder : HasDerivAt (fun gs ↦ log (16 * π ^ 2 * gs * hs ^ 8 / (Ms * As ^ 2))) _ gs :=
    ((((hasDerivAt_id' _).const_mul (16 * π ^ 2)).mul_const (hs ^ 8)).div_const (Ms * As ^ 2)).log (by positivity)
  rw [hder.deriv]
  field_simp

/-- When the drive, surface energy and mobility are multiplied by bs, rs and ms, the ripple with the baseline wavenumber kₘ has ms·(2·bs − rs) times its baseline growth rate, given that the baseline rate is nonzero. -/
theorem growth_rate_ratio_at_baseline_km (gs Ms Bs bs rs ms : ℝ) (hgs : 0 < gs) (hMs : 0 < Ms) (hBs : 0 < Bs) (hbs : 0 < bs)
    (hrs : 0 < rs) (hms : 0 < ms)
    (hne : Ms * (√(Bs / (2 * gs))) ^ 2 * (Bs - gs * (√(Bs / (2 * gs))) ^ 2) ≠ 0) :
    ms * Ms * (√(Bs / (2 * gs))) ^ 2 * (bs * Bs - rs * gs * (√(Bs / (2 * gs))) ^ 2) / (Ms * (√(Bs / (2 * gs))) ^ 2 * (Bs - gs * (√(Bs / (2 * gs))) ^ 2)) = ms * (2 * bs - rs) := by
  grind

end GrowthRateWavelengthAndGrowthTime
